import Mathlib

/-!
# Single plasmon-pole model of jellium with Thomas–Fermi screening

Jellium at zero temperature has Np nonrelativistic electrons of mass ms in volume Vol, responding linearly at wave number q. Here hb is ħ and e2 is e²/ε₀ (SI), so the Coulomb interaction is v(q) = e2/q² and the squared plasma frequency is ω_p² = (Np/Vol)·e2/ms. An excited state s has excitation frequency ws, density matrix element of modulus Ma = |⟨s|Σⱼ exp(iq·rⱼ)|0⟩| and oscillator strength f_s = 2·ms·ws·Ma²/(Np·hb·q²).

At complex frequency z, the inverse dielectric function is modelled as 1 + ω_p²/(z² − ω_q²). Matching its static value requires ω_q² = ω_p²/(1 − 1/ε(q,0)). Thomas–Fermi theory, for q far below the Fermi wave number, gives ε(q,0) = 1 + kt²/q², where kt is the Thomas–Fermi wave number, kt² = 3·ps²/vs², ps is ω_p and vs is the Fermi velocity. All variables in the theorems are positive.
-/

open Real

namespace SinglePlasmonPoleModelOfJellium

/-- The weight v(q)·2·ws·Ma²/(hb·Vol) of an excited state in the inverse dielectric function equals the squared plasma frequency times the state's oscillator strength, ω_p²·f_s. -/
theorem pole_weight_eq_plasma_frequency_sq_mul_oscillator_strength (q ms hb ws e2 Ma Vol Np : ℝ) (hq : 0 < q) (hms : 0 < ms) (hhb : 0 < hb) (hws : 0 < ws)
    (he2 : 0 < e2) (hMa : 0 < Ma) (hVol : 0 < Vol) (hNp : 0 < Np) :
    e2 / q ^ 2 * 2 * ws * Ma ^ 2 / (hb * Vol) = Np / Vol * e2 / ms * (2 * ms * ws * Ma ^ 2 / (Np * hb * q ^ 2)) := by
  field_simp

/-- For the Thomas–Fermi dielectric function ε(q,0) = 1 + kt²/q², the quantity 1 − 1/ε(q,0) equals kt²/(q² + kt²). -/
theorem one_sub_inverse_thomas_fermi_dielectric (q kt : ℝ) (hq : 0 < q) (hkt : 0 < kt) :
    1 - 1 / (1 + kt ^ 2 / q ^ 2) = kt ^ 2 / (q ^ 2 + kt ^ 2) := by
  field_simp
  ring

/-- With the Thomas–Fermi value ε(q,0) = 1 + 3·ps²/(vs²·q²), the model's squared pole frequency ps²/(1 − 1/ε(q,0)), whose denominator is assumed nonzero, equals ps² + vs²·q²/3. -/
theorem plasmon_pole_dispersion_from_thomas_fermi_screening (q ps vs : ℝ) (hq : 0 < q) (hps : 0 < ps) (hvs : 0 < vs)
    (hne : 1 - 1 / (1 + 3 * ps ^ 2 / (vs ^ 2 * q ^ 2)) ≠ 0) :
    ps ^ 2 / (1 - 1 / (1 + 3 * ps ^ 2 / (vs ^ 2 * q ^ 2))) = ps ^ 2 + vs ^ 2 * q ^ 2 / 3 := by
  field_simp
  ring

end SinglePlasmonPoleModelOfJellium
